import Mathlib

/-!
# Error sensitivities for the etch-rate ratio and floor lifetime of a silicon trench

A trench in silicon, etched by bromine atoms, has a (001) floor between two lower {111} walls, each meeting an upper {111} wall. The floor moves at a constant normal rate V₁₀₀, all walls at one constant rate V₁₁₁, and no other facets form. With f the time derivative of the floor length and w that of each lower wall's length along the slope, the ratio V₁₁₁/V₁₀₀ is 1/√3 + f/(2w).

The symbols p and q are the floor lengths at a first and a second reading, a time τ apart. A shrinking floor vanishes a time τ·q/(p − q) after the second reading.

For two inputs with equal, independent errors, the first-order variance of a result is the input variance times the sum of its squared partial derivatives. The theorems evaluate these sums.
-/

open Real

namespace ErrorSensitivitiesForTheEtchRate

/-- For w > 0, the squared partial derivatives of the etch-rate ratio 1/√3 + f/(2w) with respect to f and w add up to (1 + f²/w²)/(4w²). -/
theorem etch_rate_ratio_sum_sq_partial_derivs (w f : ℝ) (hw : 0 < w) :
    (deriv (fun f ↦ 1 / √3 + f / (2 * w)) f) ^ 2 + (deriv (fun w ↦ 1 / √3 + f / (2 * w)) w) ^ 2 = (1 + f ^ 2 / w ^ 2) / (4 * w ^ 2) := by
  have hder1 : HasDerivAt (fun f ↦ 1 / √3 + f / (2 * w)) _ f :=
    ((hasDerivAt_id' _).div_const (2 * w)).const_add (1 / √3)
  have hder2 : HasDerivAt (fun w ↦ 1 / √3 + f / (2 * w)) _ w :=
    ((hasDerivAt_const _ f).fun_div ((hasDerivAt_id' _).const_mul 2) (by positivity)).const_add (1 / √3)
  rw [hder1.deriv, hder2.deriv]
  ring

/-- For positive, unequal floor lengths p and q, the squared partial derivatives of q/(p − q) with respect to p and q add up to (p² + q²)/(p − q)⁴. For a shrinking floor, q/(p − q) is the time from the second reading until it vanishes, in units of τ. -/
theorem floor_vanishing_time_sum_sq_partial_derivs (p q : ℝ) (hp : 0 < p) (hq : 0 < q) (hne : p - q ≠ 0) (hne1 : (p - q) ^ 4 ≠ 0) :
    (deriv (fun p ↦ q / (p - q)) p) ^ 2 + (deriv (fun q ↦ q / (p - q)) q) ^ 2 = (p ^ 2 + q ^ 2) / (p - q) ^ 4 := by
  have hder1 : HasDerivAt (fun p ↦ q / (p - q)) _ p :=
    (hasDerivAt_const _ q).fun_div ((hasDerivAt_id' _).sub_const q) hne
  have hder2 : HasDerivAt (fun q ↦ q / (p - q)) _ q :=
    (hasDerivAt_id' _).fun_div ((hasDerivAt_id' _).const_sub p) hne
  rw [hder1.deriv, hder2.deriv]
  field_simp
  ring

end ErrorSensitivitiesForTheEtchRate
